import Mathlib

/-!
# Long-wavelength LO phonons in a stack of polar layers

Identical flat polar layers, each with two ions per cell, are stacked in vacuum and interact only through the electric field. A longitudinal optical (LO) wave with in-plane wavenumber q runs along them. Units are Gaussian and retardation is neglected. The potential produced by each layer decays exponentially with distance from that layer, by the factor exp(−y) per layer spacing, where y = q·dd.

M is the reduced mass of the two ions, A the cell area of one layer, and dd the layer spacing. Z is the Born effective charge as a full charge, with the elementary charge included. ch is the electronic polarisability of one layer per area, for an in-plane field. For an infinite stack, q times the sum of the decay factors from all layers tends to 2/dd as q → 0.
-/

open Real

namespace LongWavelengthLoPhononsInA

/-- The decay factors exp(−y) at the two layers adjacent to a source layer, added together and reduced by 2 cosh y times the factor 1 at the source layer itself, give −2 sinh y. -/
theorem adjacent_layer_factors_sub_two_cosh (y : ℝ) (hy : 0 < y) :
    2 * exp (-y) - 2 * cosh y = (-2) * sinh y := by
  simp only [Real.sinh_eq, Real.cosh_eq, Real.tanh_eq_sinh_div_cosh]
  field_simp
  ring

/-- The bulk difference of the squared LO and TO (transverse optical) frequencies, written with the single-layer quantities and the factor 2/dd, equals 4πZ²/(M·A·dd·ε∞), where ε∞ = 1 + 4π·ch/dd. -/
theorem bulk_splitting_layer_form_eq_dielectric_form (M A Z ch dd : ℝ) (hM : 0 < M) (hA : 0 < A) (hZ : 0 < Z) (hch : 0 < ch) (hdd : 0 < dd) :
    2 * π * Z ^ 2 / (M * A) * (2 / dd) / (1 + 2 * π * ch * 2 / dd) = 4 * π * Z ^ 2 / (M * A * dd * (1 + 4 * π * ch / dd)) := by
  field_simp
  ring

end LongWavelengthLoPhononsInA
